import Mathlib

/-!
# Permanent curvature of a wafer after elastic-plastic bending

A thin wafer (radius R, thickness h, biaxial modulus M, yield stress σy) is bent equally biaxially and released elastically. It is elastic–perfectly plastic (Tresca condition); strains and slopes are small. The overload k is the imposed curvature over the yield curvature Ky = 2σy/(Mh). For k > 1, pk is the bending moment over σy·h²/6, fk the permanent curvature over Ky, and nk = d(ln fk)/d(ln k). Residual stresses over σy have magnitude fk/k at the elastic core's boundary and pk − 1 at the faces.

With mid-plane stretching, g·k² is the elastic hoop compression at the rim over σy, and k1g the overload at first yield. An equal biaxial force a·σy·h per unit length adds (3/2)a² to fk, provided |a| ≤ 1 − 1/k and unloading is elastic.

The formulas for fk, pk, nk and k1g are hypotheses.
-/

open Real

namespace PermanentCurvatureOfAWaferAfter

/-- In units of Ky, the imposed curvature k minus the elastic springback pk = 3/2 − 1/(2k²) equals the permanent curvature fk = k − 3/2 + 1/(2k²). -/
theorem overload_minus_springback_eq_permanent_curvature (k fk pk : ℝ) (hk : 0 < k) (efk : fk = k - 3 / 2 + 1 / (2 * k ^ 2))
    (epk : pk = 3 / 2 - 1 / (2 * k ^ 2)) :
    k - pk = fk := by
  subst epk efk
  ring

/-- The reduced permanent curvature fk factors as (k − 1)²(2k + 1)/(2k²). -/
theorem permanent_curvature_factored (k fk : ℝ) (hk : 0 < k) (efk : fk = k - 3 / 2 + 1 / (2 * k ^ 2)) :
    fk = (k - 1) ^ 2 * (2 * k + 1) / (2 * k ^ 2) := by
  subst efk
  field_simp
  ring

/-- For the quadratic approximation f₁ = (3/2)(k − 1)² and the linear approximation f₂ = k − 3/2 to fk, the difference of the errors, (f₁ − fk) − (fk − f₂), multiplied by 2k² equals 3k⁴ − 8k³ + 6k² − 2. -/
theorem quadratic_and_linear_error_difference_eq_quartic (k fk : ℝ) (hk : 0 < k) (efk : fk = k - 3 / 2 + 1 / (2 * k ^ 2)) :
    2 * k ^ 2 * (3 / 2 * (k - 1) ^ 2 + (k - 3 / 2) - 2 * fk) = 3 * k ^ 4 - 8 * k ^ 3 + 6 * k ^ 2 - 2 := by
  subst efk
  field_simp
  ring

/-- The reduced residual stress magnitude at the core boundary, fk/k, minus that at the faces, pk − 1, equals (k − 1)(k² − 2k − 1) when multiplied by 2k³. -/
theorem core_minus_face_residual_stress_factored (k fk pk : ℝ) (hk : 0 < k) (efk : fk = k - 3 / 2 + 1 / (2 * k ^ 2))
    (epk : pk = 3 / 2 - 1 / (2 * k ^ 2)) :
    2 * k ^ 3 * (fk / k - (pk - 1)) = (k - 1) * (k ^ 2 - 2 * k - 1) := by
  subst epk efk
  field_simp
  ring

/-- The excess of the retained fraction of curvature fk/k over one half, multiplied by 2k³, equals k³ − 3k² + 1. -/
theorem retained_fraction_minus_half_eq_cubic (k fk : ℝ) (hk : 0 < k) (efk : fk = k - 3 / 2 + 1 / (2 * k ^ 2)) :
    2 * k ^ 3 * (fk / k - 1 / 2) = k ^ 3 - 3 * k ^ 2 + 1 := by
  subst efk
  field_simp
  ring

/-- For positive k ≠ 1, the sensitivity exponent nk = 2(k² + k + 1)/[(k − 1)(2k + 1)] satisfies nk − 1 = 3(k + 1)/[(k − 1)(2k + 1)]. -/
theorem sensitivity_exponent_minus_one (k nk : ℝ) (hk : 0 < k) (hne : (k - 1) * (2 * k + 1) ≠ 0)
    (enk : nk = 2 * (k ^ 2 + k + 1) / ((k - 1) * (2 * k + 1))) :
    nk - 1 = 3 * (k + 1) / ((k - 1) * (2 * k + 1)) := by
  subst enk
  grind

/-- For g > 0, the overload k1g = (√(1 + 4g) − 1)/(2g) satisfies k1g + g·k1g² = 1, the condition that the bending stress and the hoop compression at the rim add up to the yield stress. -/
theorem first_yield_overload_satisfies_rim_condition (g k1g : ℝ) (hg : 0 < g) (ek1g : k1g = (√(1 + 4 * g) - 1) / (2 * g)) :
    k1g + g * k1g ^ 2 = 1 := by
  subst ek1g
  grind

/-- For a > 0 and positive k ≠ 1, the correction (3/2)a² from the in-plane force, divided by the reduced permanent curvature fk, equals 3/(2k + 1) times the square of a/(1 − 1/k). -/
theorem relative_curvature_correction_from_membrane_force (k a fk : ℝ) (hk : 0 < k) (ha : 0 < a) (hne : fk ≠ 0) (hne1 : 1 - 1 / k ≠ 0)
    (efk : fk = k - 3 / 2 + 1 / (2 * k ^ 2)) :
    3 / 2 * a ^ 2 / fk = 3 / (2 * k + 1) * (a / (1 - 1 / k)) ^ 2 := by
  subst efk
  grind

end PermanentCurvatureOfAWaferAfter
